import Mathlib

/-!
# Ramp coefficient of the inverter delay in the alpha-power model

An inverter discharges a constant capacitance C from V_DD while its input rises linearly from 0 to V_DD in time t_T and then stays there. Pull-up current and input-to-output coupling are zero. The pull-down current is zero below the threshold V_T and saturated at I_D0·((V_in − V_T)/(V_DD − V_T))^α above it, with α ≥ 1 and 0 < V_T < V_DD. If the ramp ends before the output reaches V_DD/2, charge balance gives the delay between the input and output crossings of V_DD/2 as t_p = C·V_DD/(2·I_D0) + κ·t_T, with ramp coefficient κ = 1/2 − (1 − v_T)/(1 + α) and threshold ratio v_T = V_T/V_DD.

In the theorems, a is the exponent α, w is 1 − v_T = (V_DD − V_T)/V_DD, and ks is κ. The derivative is taken with respect to a at fixed w.
-/

open Real

namespace RampCoefficientOfTheInverterDelay

/-- For positive a and w, the ramp coefficient ks = 1/2 − w/(1 + a) equals (a − 1 + 2(1 − w))/(2(1 + a)), where 1 − w is the threshold ratio v_T. -/
theorem ramp_coefficient_as_single_fraction (a w ks : ℝ) (ha : 0 < a) (hw : 0 < w) (eks : ks = 1 / 2 - w / (1 + a)) :
    ks = (a - 1 + 2 * (1 - w)) / (2 * (1 + a)) := by
  subst eks
  field_simp
  ring

/-- At fixed positive w = 1 − v_T, the derivative of the ramp coefficient 1/2 − w/(1 + a) with respect to the exponent a equals w/4 at a = 1. -/
theorem ramp_coefficient_slope_at_exponent_one (w : ℝ) (hw : 0 < w) :
    deriv (fun a ↦ 1 / 2 - w / (1 + a)) 1 = w / 4 := by
  have hder : HasDerivAt (fun a ↦ 1 / 2 - w / (1 + a)) _ 1 :=
    ((hasDerivAt_const _ w).fun_div ((hasDerivAt_id' _).const_add 1) (by positivity)).const_sub (1 / 2)
  rw [hder.deriv]
  ring

end RampCoefficientOfTheInverterDelay
